import Mathlib

/-!
# Data-dependent bitline capacitance in a folded array

In an untwisted folded memory array, each bitline has constant capacitance cg > 0 to ground and cc > 0 to each of two neighbours: its partner on the same sense amplifier and an outer neighbour. For equipotential lines, v0 is a line's voltage and vl, vr are its neighbours' voltages, measured from the precharge level. When partners move equally and oppositely and all pairs follow one waveform, the effective capacitance (current divided by rate of voltage change) is cg + 4·cc if the outer neighbour moves against the line and cg + 2·cc if it moves with it.

For uniformly resistive lines driven by a linear latch, x is the distance from the latch divided by the line length; the end x = 1 is open. For uniform or alternating data, the growing voltage difference between partners has the profile cosh(kk·(1 − x)), with dimensionless kk > 0.
-/

open Real

namespace DataDependentBitlineCapacitanceInA

/-- The derivative, with respect to the line's voltage v0, of the energy stored in the three capacitors attached to a bitline equals the charge on the line, cg·v0 + cc·(v0 − vl) + cc·(v0 − vr). -/
theorem energy_derivative_eq_line_charge (cg cc v0 vl vr : ℝ) (hcg : 0 < cg) (hcc : 0 < cc) :
    deriv (fun v0 ↦ cg * v0 ^ 2 / 2 + cc * (v0 - vl) ^ 2 / 2 + cc * (v0 - vr) ^ 2 / 2) v0 = cg * v0 + cc * (v0 - vl) + cc * (v0 - vr) := by
  have hder : HasDerivAt (fun v0 ↦ cg * v0 ^ 2 / 2 + cc * (v0 - vl) ^ 2 / 2 + cc * (v0 - vr) ^ 2 / 2) _ v0 :=
    (((((hasDerivAt_id' _).fun_pow 2).const_mul cg).div_const 2).fun_add (((((hasDerivAt_id' _).sub_const vl).fun_pow 2).const_mul cc).div_const 2)).fun_add (((((hasDerivAt_id' _).sub_const vr).fun_pow 2).const_mul cc).div_const 2)
  rw [hder.deriv]
  ring

/-- The ratio of the effective capacitance with the outer neighbour moving against the line, cg + 4·cc, to that with it moving with the line, cg + 2·cc, equals 1 + 2·cc/(cg + 2·cc). -/
theorem effective_capacitance_ratio (cg cc : ℝ) (hcg : 0 < cg) (hcc : 0 < cc) :
    (cg + 4 * cc) / (cg + 2 * cc) = 1 + 2 * cc / (cg + 2 * cc) := by
  field_simp
  ring

/-- At the latch, x = 0, minus the derivative of the profile cosh(kk·(1 − x)) with respect to x, divided by the profile's value there, equals kk·tanh(kk). -/
theorem profile_negative_slope_over_value_at_latch (kk : ℝ) (hkk : 0 < kk) :
    (-deriv (fun x ↦ cosh (kk * (1 - x))) 0) / cosh (kk * (1 - 0)) = kk * tanh kk := by
  have hder : HasDerivAt (fun x ↦ cosh (kk * (1 - x))) _ 0 :=
    (((hasDerivAt_id' _).const_sub 1).const_mul kk).cosh
  rw [hder.deriv]
  simp only [Real.sinh_eq, Real.cosh_eq, Real.tanh_eq_sinh_div_cosh]
  field_simp
  ring

end DataDependentBitlineCapacitanceInA
